import Mathlib

/-!
# Magnetostriction of cubic grains and untextured polycrystals

A cubic crystal grain is linearly elastic, with stiffnesses C11, C12, C44 and d = C11 − C12. Its magnetisation has polar angle th and azimuth ph in the cube axes, with direction cosines a1 and a2 along the first two. The magnetoelastic energy density contains B1·(a1² − 1/3)·ε₁₁ and 2·B2·a1·a2·ε₁₂, plus the corresponding terms for the other axes, where ε is the tensor strain.

k100 and k111, also written L1 and L2, are the free elongations of a single crystal along [100] and [111] when magnetised along that same direction. A = 2·C44/(C11 − C12) is the elastic anisotropy ratio.

The polycrystal has randomly oriented grains, all magnetised to saturation in one common direction. Its elongation along the magnetisation is (2·L1 + 3·L2)/5 for uniform stress, and (2·L1 + 3·A·L2)/(2 + 3·A) for uniform strain with zero mean stress.
-/

open Real

namespace MagnetostrictionOfCubicGrainsAndUntextured

/-- At zero stress, the expression for the normal strain of a grain along its first cube axis equals 3/2 · k100 · (a1² − 1/3). -/
theorem diagonal_strain_at_zero_stress (th ph B1 C12 d a1 C11 k100 : ℝ) (hC12 : 0 < C12) (hd : 0 < d)
    (hne : 3 * (C11 - C12) ≠ 0) (hne1 : C12 + d - C12 ≠ 0) (ea1 : a1 = sin th * cos ph)
    (eC11 : C11 = C12 + d) (ek100 : k100 = (-2) * B1 / (3 * (C11 - C12))) :
    (0 - C12 * (0 + 0 + 0) / (C12 + d + 2 * C12)) / (C12 + d - C12) - B1 * ((sin th * cos ph) ^ 2 - 1 / 3) / (C12 + d - C12) = 3 / 2 * k100 * (a1 ^ 2 - 1 / 3) := by
  subst ek100 eC11 ea1
  ring

/-- At zero shear stress, the expression for the tensor shear strain ε₁₂ of a grain equals 3/2 · k111 · a1 · a2. -/
theorem shear_strain_at_zero_stress (th ph B2 C44 a1 a2 k111 : ℝ) (hC44 : 0 < C44) (ea1 : a1 = sin th * cos ph)
    (ea2 : a2 = sin th * sin ph) (ek111 : k111 = (-B2) / (3 * C44)) :
    0 / (2 * C44) - B2 * (sin th * cos ph) * (sin th * sin ph) / (2 * C44) = 3 / 2 * k111 * a1 * a2 := by
  subst ek111 ea2 ea1
  ring

/-- The polycrystal's elongation for uniform strain minus that for uniform stress equals 6·(A − 1)·(L2 − L1) / (5·(2 + 3·A)). -/
theorem uniform_strain_minus_uniform_stress_magnetostriction (L1 L2 A : ℝ) (hA : 0 < A) :
    (2 * L1 + 3 * A * L2) / (2 + 3 * A) - (2 * L1 + 3 * L2) / 5 = 6 * (A - 1) * (L2 - L1) / (5 * (2 + 3 * A)) := by
  field_simp
  ring

end MagnetostrictionOfCubicGrainsAndUntextured
